import Mathlib

/-!
# Effective Hubbard U from the shifts of a defect level under an on-site hybrid functional

A hybrid functional replaces a fraction a of a d shell's semilocal exchange, modelled as fully localised (EFL, one spin), by Fock exchange. Orbitals are frozen. F0 and J0 are spherically averaged bare direct and exchange integrals; n1,…,n5 are one spin's occupations, Ns their sum, f a lone orbital's occupation. Each occupation n adds energy Us·(n−n²)/2, where Us = a(F0−J0) is the effective Hubbard U.

A defect level holding q electrons overlaps, with weight ws, one d orbital whose remaining weight lies in filled states. That orbital's occupation is nq = 1−ws+ws·q, and slope is d[(nq−nq²)/2]/dq. By Janak's theorem the level shifts by Us·slope. Asym is the empty level's rise, Bsym the filled level's lowering; x and y are their given values, wf and Uf the weight and Hubbard U inferred from them, and b a common offset in both level shifts.
-/

open Real

namespace EffectiveHubbardUFromTheShifts

/-- The fully localised exchange energy of one spin, −[F0·Ns + J0·Ns(Ns − 1)]/2, can be written as −[(F0 − J0)·Ns + J0·Ns²]/2. -/
theorem fully_localised_exchange_two_forms (F0 J0 n1 n2 n3 n4 n5 Ns EFL : ℝ) (hF0 : 0 < F0) (hJ0 : 0 < J0) (hn1 : 0 < n1)
    (hn2 : 0 < n2) (hn3 : 0 < n3) (hn4 : 0 < n4) (hn5 : 0 < n5)
    (eNs : Ns = n1 + n2 + n3 + n4 + n5) (eEFL : EFL = (-(F0 * Ns + J0 * Ns * (Ns - 1))) / 2) :
    EFL = (-((F0 - J0) * Ns + J0 * Ns ^ 2)) / 2 := by
  subst eEFL eNs
  ring

/-- For the occupations (1, 1, 1, 0, 0) in one spin, the spherically averaged Fock exchange equals the fully localised exchange. -/
theorem fock_equals_localised_exchange_for_three_filled_orbitals (F0 J0 : ℝ) (hF0 : 0 < F0) (hJ0 : 0 < J0) :
    (-(F0 * (1 ^ 2 + 1 ^ 2 + 1 ^ 2 + 0 ^ 2 + 0 ^ 2) + 2 * J0 * (1 * 1 + 1 * 1 + 1 * 0 + 1 * 0 + 1 * 1 + 1 * 0 + 1 * 0 + 1 * 0 + 1 * 0 + 0 * 0))) / 2 - (-(F0 * (1 + 1 + 1 + 0 + 0) + J0 * (1 + 1 + 1 + 0 + 0) * (1 + 1 + 1 + 0 + 0 - 1))) / 2 = 0 := by
  ring

/-- For a single orbital with occupation f in one spin and J0 set to zero, a times the difference between Fock and fully localised exchange equals −a times the self-interaction energy F0·f²/2 − F0·f/2. -/
theorem hybrid_removes_fraction_of_one_orbital_self_interaction (F0 a f : ℝ) (hF0 : 0 < F0) (ha : 0 < a) (hf : 0 < f) :
    a * ((-(F0 * (f ^ 2 + 0 ^ 2 + 0 ^ 2 + 0 ^ 2 + 0 ^ 2) + 2 * 0 * (f * 0 + f * 0 + f * 0 + f * 0 + 0 * 0 + 0 * 0 + 0 * 0 + 0 * 0 + 0 * 0 + 0 * 0))) / 2 - (-(F0 * (f + 0 + 0 + 0 + 0) + 0 * (f + 0 + 0 + 0 + 0) * (f + 0 + 0 + 0 + 0 - 1))) / 2) = (-a) * (F0 * f ^ 2 / 2 - F0 * f / 2) := by
  ring

/-- The shift of the defect level, the derivative of the added energy with respect to q, equals Us·ws·(1/2 − nq). -/
theorem level_shift_in_terms_of_orbital_occupation (Us q ws nq slope : ℝ) (hUs : 0 < Us) (hq : 0 < q) (hws : 0 < ws)
    (enq : nq = 1 - ws + ws * q)
    (eslope : slope = deriv (fun q ↦ (1 - ws + ws * q - (1 - ws + ws * q) ^ 2) / 2) q) :
    Us * slope = Us * ws * (1 / 2 - nq) := by
  subst eslope enq
  have hder : HasDerivAt (fun q ↦ (1 - ws + ws * q - (1 - ws + ws * q) ^ 2) / 2) _ q :=
    ((((hasDerivAt_id' _).const_mul ws).const_add (1 - ws)).fun_sub ((((hasDerivAt_id' _).const_mul ws).const_add (1 - ws)).fun_pow 2)).div_const 2
  rw [hder.deriv]
  ring

/-- At q = 0 the level shift is Asym = Us·ws·(ws − 1/2). -/
theorem rise_of_empty_level (Us ws Asym : ℝ) (hUs : 0 < Us) (hws : 0 < ws)
    (eAsym : Asym = Us * deriv (fun q ↦ (1 - ws + ws * q - (1 - ws + ws * q) ^ 2) / 2) 0) :
    Asym = Us * ws * (ws - 1 / 2) := by
  subst eAsym
  have hder : HasDerivAt (fun q ↦ (1 - ws + ws * q - (1 - ws + ws * q) ^ 2) / 2) _ 0 :=
    ((((hasDerivAt_id' _).const_mul ws).const_add (1 - ws)).fun_sub ((((hasDerivAt_id' _).const_mul ws).const_add (1 - ws)).fun_pow 2)).div_const 2
  rw [hder.deriv]
  ring

/-- At q = 1 the level is lowered by Bsym = Us·ws/2. -/
theorem lowering_of_filled_level (Us ws Bsym : ℝ) (hUs : 0 < Us) (hws : 0 < ws)
    (eBsym : Bsym = (-Us) * deriv (fun q ↦ (1 - ws + ws * q - (1 - ws + ws * q) ^ 2) / 2) 1) :
    Bsym = Us * ws / 2 := by
  subst eBsym
  have hder : HasDerivAt (fun q ↦ (1 - ws + ws * q - (1 - ws + ws * q) ^ 2) / 2) _ 1 :=
    ((((hasDerivAt_id' _).const_mul ws).const_add (1 - ws)).fun_sub ((((hasDerivAt_id' _).const_mul ws).const_add (1 - ws)).fun_pow 2)).div_const 2
  rw [hder.deriv]
  ring

/-- The rise of the empty level and the nonzero lowering of the filled level give the d-orbital weight as ws = (Asym + Bsym)/(2·Bsym). -/
theorem weight_recovered_from_level_shifts (Us ws Asym Bsym : ℝ) (hUs : 0 < Us) (hws : 0 < ws) (hne : 2 * Bsym ≠ 0)
    (eAsym : Asym = Us * deriv (fun q ↦ (1 - ws + ws * q - (1 - ws + ws * q) ^ 2) / 2) 0)
    (eBsym : Bsym = (-Us) * deriv (fun q ↦ (1 - ws + ws * q - (1 - ws + ws * q) ^ 2) / 2) 1) :
    (Asym + Bsym) / (2 * Bsym) = ws := by
  subst eBsym eAsym
  have hder1 : HasDerivAt (fun q ↦ (1 - ws + ws * q - (1 - ws + ws * q) ^ 2) / 2) _ 0 :=
    ((((hasDerivAt_id' _).const_mul ws).const_add (1 - ws)).fun_sub ((((hasDerivAt_id' _).const_mul ws).const_add (1 - ws)).fun_pow 2)).div_const 2
  have hder2 : HasDerivAt (fun q ↦ (1 - ws + ws * q - (1 - ws + ws * q) ^ 2) / 2) _ 1 :=
    ((((hasDerivAt_id' _).const_mul ws).const_add (1 - ws)).fun_sub ((((hasDerivAt_id' _).const_mul ws).const_add (1 - ws)).fun_pow 2)).div_const 2
  rw [hder1.deriv, hder2.deriv]
  field_simp
  ring

/-- At fixed empty-level rise x, the derivative of the inferred weight wf = (x + y)/(2y) with respect to the filled-level lowering y is −(2·wf − 1)/(2y). -/
theorem sensitivity_of_weight_to_filled_level_lowering (x y wf : ℝ) (hx : 0 < x) (hy : 0 < y) (ewf : wf = (x + y) / (2 * y)) :
    deriv (fun y ↦ (x + y) / (2 * y)) y = (-(2 * wf - 1)) / (2 * y) := by
  subst ewf
  have hder : HasDerivAt (fun y ↦ (x + y) / (2 * y)) _ y :=
    ((hasDerivAt_id' _).const_add x).fun_div ((hasDerivAt_id' _).const_mul 2) (by positivity)
  rw [hder.deriv]
  field_simp
  ring

/-- At fixed filled-level lowering y, the derivative of the inferred Hubbard parameter Uf = 4y²/(x + y) with respect to the empty-level rise x, divided by Uf, is −1/(x + y). -/
theorem relative_sensitivity_of_hubbard_u_to_empty_level_rise (x y Uf : ℝ) (hx : 0 < x) (hy : 0 < y) (eUf : Uf = 4 * y ^ 2 / (x + y)) :
    deriv (fun x ↦ 4 * y ^ 2 / (x + y)) x / Uf = (-1) / (x + y) := by
  subst eUf
  have hder : HasDerivAt (fun x ↦ 4 * y ^ 2 / (x + y)) _ x :=
    (hasDerivAt_const _ (4 * y ^ 2)).fun_div ((hasDerivAt_id' _).add_const y) (by positivity)
  rw [hder.deriv]
  field_simp
  ring

/-- At fixed empty-level rise x, the derivative of the inferred Hubbard parameter Uf with respect to the filled-level lowering y, divided by Uf, is (4·wf − 1)/(x + y). -/
theorem relative_sensitivity_of_hubbard_u_to_filled_level_lowering (x y Uf wf : ℝ) (hx : 0 < x) (hy : 0 < y) (eUf : Uf = 4 * y ^ 2 / (x + y))
    (ewf : wf = (x + y) / (2 * y)) :
    deriv (fun y ↦ 4 * y ^ 2 / (x + y)) y / Uf = (4 * wf - 1) / (x + y) := by
  subst ewf eUf
  have hder : HasDerivAt (fun y ↦ 4 * y ^ 2 / (x + y)) _ y :=
    (((hasDerivAt_id' _).fun_pow 2).const_mul 4).fun_div ((hasDerivAt_id' _).const_add x) (by positivity)
  rw [hder.deriv]
  field_simp
  ring

/-- When a common offset b turns x into x + b and y into y − b, the derivative of the inferred Hubbard parameter with respect to b at b = 0, divided by Uf, is −4·wf/(x + y). -/
theorem relative_sensitivity_of_hubbard_u_to_common_offset (x y Uf wf : ℝ) (hx : 0 < x) (hy : 0 < y) (hne : x + 0 + (y - 0) ≠ 0)
    (eUf : Uf = 4 * y ^ 2 / (x + y)) (ewf : wf = (x + y) / (2 * y)) :
    deriv (fun b ↦ 4 * (y - b) ^ 2 / (x + b + (y - b))) 0 / Uf = (-4) * wf / (x + y) := by
  subst ewf eUf
  have hder : HasDerivAt (fun b ↦ 4 * (y - b) ^ 2 / (x + b + (y - b))) _ 0 :=
    ((((hasDerivAt_id' _).const_sub y).fun_pow 2).const_mul 4).fun_div (((hasDerivAt_id' _).const_add x).fun_add ((hasDerivAt_id' _).const_sub y)) (by positivity)
  rw [hder.deriv]
  field_simp
  ring

end EffectiveHubbardUFromTheShifts
